import Mathlib

/-!
# Band energies of an atomic line with s and p orbitals

Identical atoms form a straight line with spacing d. Each carries one s orbital and one p orbital pointing along the line, and only nearest neighbours are coupled. The tight-binding parameters are chosen so that the levels at wavevectors k = 0 and k = π/d, and the effective mass at the bottom of the lower band, agree with those of free electrons of mass m. In units of E_X = ħ²π²/(2md²), the two band energies are 3/2 + w/2 ∓ √R, with R = (1 + w)² + (1 − a)(1 − w²). Here w stands for cos(kd) and a for the constant 4/π². For −1 < w ≤ 1, the lower band energy decreases with increasing w exactly where 4(1 + aw)² − R is positive; 2(1 + aw) is the derivative of R with respect to w.
-/

open Real

namespace BandEnergiesOfAnAtomicLine

/-- For positive w and a, the quantity R under the square root in the band energies factors into (1 + w)(2 − a + aw). -/
theorem band_radicand_factorization (w a : ℝ) (hw : 0 < w) (ha : 0 < a) :
    (1 + w) ^ 2 + (1 - a) * (1 - w ^ 2) = (1 + w) * (2 - a + a * w) := by
  ring

/-- For positive w and a, the difference 4(1 + aw)² − R, with R in factored form, equals a quadratic polynomial in w with coefficients 2 + a, 8a − 2 and 4a² − a, from the constant term upwards. -/
theorem band_slope_difference_eq_quadratic (w a : ℝ) (hw : 0 < w) (ha : 0 < a) :
    4 * (1 + a * w) ^ 2 - (1 + w) * (2 - a + a * w) = 2 + a + (8 * a - 2) * w + (4 * a ^ 2 - a) * w ^ 2 := by
  ring

end BandEnergiesOfAnAtomicLine
